import Mathlib

/-!
# Steam and oxygen mole fractions from a hydrogen–oxygen torch

A torch is fed with hydrogen and oxygen alone. The symbol r is the molar flow of H₂ divided by that of O₂. Physically 0 < r ≤ 2; the theorems do not need the upper bound. The premises are ideal gases, a steady mixed stream, complete combustion of the hydrogen by H₂ + ½ O₂ → H₂O, and no leak, condensation or uptake. Per mole of oxygen fed, r moles of steam and 1 − r/2 moles of oxygen leave, 1 + r/2 moles in total. The outlet mole fractions are 2r/(2 + r) for steam and (2 − r)/(2 + r) for oxygen; multiplied by the total pressure, they give the partial pressures. All derivatives are with respect to r, and log is the natural logarithm. The relative sensitivity of a mole fraction is r times its derivative, divided by the fraction itself.
-/

open Real

namespace SteamAndOxygenMoleFractionsFrom

/-- For r > 0, the outlet steam amount r divided by the outlet total 1 + r/2 equals 2r/(2 + r). -/
theorem steam_mole_fraction (r : ℝ) (hr : 0 < r) :
    r / (1 + r / 2) = 2 * r / (2 + r) := by
  field_simp

/-- For r > 0, the residual oxygen amount 1 − r/2 divided by the outlet total 1 + r/2 equals (2 − r)/(2 + r). -/
theorem oxygen_mole_fraction (r : ℝ) (hr : 0 < r) :
    (1 - r / 2) / (1 + r / 2) = (2 - r) / (2 + r) := by
  field_simp

/-- For r > 0, the derivative of the steam mole fraction 2r/(2 + r) with respect to the flow ratio r is 4/(2 + r)². -/
theorem deriv_steam_mole_fraction (r : ℝ) (hr : 0 < r) :
    deriv (fun r ↦ 2 * r / (2 + r)) r = 4 / (2 + r) ^ 2 := by
  have hder : HasDerivAt (fun r ↦ 2 * r / (2 + r)) _ r :=
    ((hasDerivAt_id' _).const_mul 2).fun_div ((hasDerivAt_id' _).const_add 2) (by positivity)
  rw [hder.deriv]
  ring

/-- For r > 0, the derivative of the oxygen mole fraction (2 − r)/(2 + r) with respect to the flow ratio r is −4/(2 + r)². -/
theorem deriv_oxygen_mole_fraction (r : ℝ) (hr : 0 < r) :
    deriv (fun r ↦ (2 - r) / (2 + r)) r = (-4) / (2 + r) ^ 2 := by
  have hder : HasDerivAt (fun r ↦ (2 - r) / (2 + r)) _ r :=
    ((hasDerivAt_id' _).const_sub 2).fun_div ((hasDerivAt_id' _).const_add 2) (by positivity)
  rw [hder.deriv]
  ring

/-- For r > 0, the relative sensitivity of the steam mole fraction, written as r times the derivative of its logarithm, is 2/(2 + r). -/
theorem steam_mole_fraction_relative_sensitivity (r : ℝ) (hr : 0 < r) :
    r * deriv (fun r ↦ log (2 * r / (2 + r))) r = 2 / (2 + r) := by
  have hder : HasDerivAt (fun r ↦ log (2 * r / (2 + r))) _ r :=
    (((hasDerivAt_id' _).const_mul 2).fun_div ((hasDerivAt_id' _).const_add 2) (by positivity)).log (by positivity)
  rw [hder.deriv]
  field_simp
  ring

/-- For r > 0 and r ≠ 2, the relative sensitivity of the oxygen mole fraction, written as r times its derivative divided by the fraction itself, is −4r/(4 − r²). -/
theorem oxygen_mole_fraction_relative_sensitivity (r : ℝ) (hr : 0 < r) (hne : 2 - r ≠ 0) (hne1 : 4 - r ^ 2 ≠ 0) :
    r * deriv (fun r ↦ (2 - r) / (2 + r)) r * (2 + r) / (2 - r) = (-4) * r / (4 - r ^ 2) := by
  have hder : HasDerivAt (fun r ↦ (2 - r) / (2 + r)) _ r :=
    ((hasDerivAt_id' _).const_sub 2).fun_div ((hasDerivAt_id' _).const_add 2) (by positivity)
  rw [hder.deriv]
  field_simp
  ring

end SteamAndOxygenMoleFractionsFrom
